import Mathlib

/-!
# Slope of the steady-state curve for silicon growth from silane, without and with gas drift

Silane diffuses through a gas film to a wafer and reacts there by SiH₄ → Si + 2 H₂. Adsorption is in equilibrium with constant K, and silane is consumed per unit area at the rate k c/(1 + K c)², where c is its concentration at the wafer. The film has thickness δ and constant diffusion coefficient D, with h = D/δ. In a steady state, supply equals consumption, which fixes k/h as a function of x = K c.

Without drift, a = K c₀, where c₀ is the silane concentration outside the film. With the drift caused by the released hydrogen, in a silane–hydrogen mixture of total molar concentration n, eps = 1/(K n), A = log(1 + eps·a)/eps and g = log(1 + eps·x)/eps. The quantity turn = g + x(1 + x)/((x − 1)(1 + eps·x)) is the value of A at which the slope at x vanishes.
-/

open Real

namespace SlopeOfTheSteadyStateCurve

/-- Without drift, the steady-state value of k/h is (a − x)(1 + x)²/x, and its derivative with respect to x is −(1 + x)(2x² − a x + a)/x². -/
theorem deriv_steady_state_curve_without_drift (x a : ℝ) (hx : 0 < x) (ha : 0 < a) :
    deriv (fun x ↦ (a - x) * (1 + x) ^ 2 / x) x = (-(1 + x)) * (2 * x ^ 2 - a * x + a) / x ^ 2 := by
  have hder : HasDerivAt (fun x ↦ (a - x) * (1 + x) ^ 2 / x) _ x :=
    (((hasDerivAt_id' _).const_sub a).fun_mul (((hasDerivAt_id' _).const_add 1).fun_pow 2)).fun_div (hasDerivAt_id' _) (by positivity)
  rw [hder.deriv]
  ring

/-- With drift, the steady-state value of k/h is (A − g)(1 + x)²/x, and for x ≠ 1 its derivative with respect to x at fixed A and eps is (x² − 1)/x² times A − turn. -/
theorem deriv_steady_state_curve_with_drift (x A eps g turn : ℝ) (hx : 0 < x) (hA : 0 < A) (heps : 0 < eps)
    (hne : (x - 1) * (1 + eps * x) ≠ 0) (eg : g = log (1 + eps * x) / eps)
    (eturn : turn = g + x * (1 + x) / ((x - 1) * (1 + eps * x))) :
    deriv (fun x ↦ (A - log (1 + eps * x) / eps) * (1 + x) ^ 2 / x) x = (x ^ 2 - 1) / x ^ 2 * (A - turn) := by
  subst eturn eg
  have hder : HasDerivAt (fun x ↦ (A - log (1 + eps * x) / eps) * (1 + x) ^ 2 / x) _ x :=
    (((((((hasDerivAt_id' _).const_mul eps).const_add 1).log (by positivity)).div_const eps).const_sub A).fun_mul (((hasDerivAt_id' _).const_add 1).fun_pow 2)).fun_div (hasDerivAt_id' _) (by positivity)
  rw [hder.deriv]
  grind

end SlopeOfTheSteadyStateCurve
